import Mathlib

/-!
# Free energy of non-crossing steps on a vicinal surface

A vicinal surface carries steps that all descend in the same direction. They wander with small inclinations x′ to their mean direction, do not cross and have no other interaction. Their positions are treated as continuous. Free energies per area refer to the area projected onto the terrace plane.

t is the thermal energy kT, and b is the step stiffness: inclination costs b/2 times the integral of x′² along the mean step direction. W is the width of a strip between two hard walls, and n is the number of steps per width.

For a wide surface, p is the slope relative to the terrace plane, d the slope deviation, hs the step height, g0 the terrace free energy per area, bl the free energy per projected length of an isolated step, and fp the surface free energy per area at slope p.
-/

open Real

namespace FreeEnergyOfNonCrossingSteps

/-- The confinement free energy per area of n·W non-crossing steps between hard walls is written as a sum of terms in n³, n²/W and n/W². -/
theorem confinement_free_energy_in_step_density (t b W n : ℝ) (ht : 0 < t) (hb : 0 < b) (hW : 0 < W) (hn : 0 < n) :
    π ^ 2 * t ^ 2 / (2 * b * W ^ 3) * (n * W) * (n * W + 1) * (2 * n * W + 1) / 6 = π ^ 2 * t ^ 2 / (12 * b) * (2 * n ^ 3 + 3 * n ^ 2 / W + n / W ^ 2) := by
  field_simp
  ring

/-- If half of the projected area takes the slope p + d and the other half p − d, the surface free energy per area changes by π²t²pd²/(2b·hs³) relative to the uniform slope p. -/
theorem free_energy_change_of_slope_redistribution (t b p d hs g0 bl fp : ℝ) (ht : 0 < t) (hb : 0 < b) (hp : 0 < p) (hd : 0 < d)
    (hhs : 0 < hs) (hg0 : 0 < g0) (hbl : 0 < bl)
    (efp : fp = g0 + bl * p / hs + π ^ 2 * t ^ 2 * p ^ 3 / (6 * b * hs ^ 3)) :
    (g0 + bl * (p + d) / hs + π ^ 2 * t ^ 2 * (p + d) ^ 3 / (6 * b * hs ^ 3) + (g0 + bl * (p - d) / hs + π ^ 2 * t ^ 2 * (p - d) ^ 3 / (6 * b * hs ^ 3))) / 2 - fp = π ^ 2 * t ^ 2 * p * d ^ 2 / (2 * b * hs ^ 3) := by
  subst efp
  ring

end FreeEnergyOfNonCrossingSteps
